import Mathlib

/-!
# Axis, cone and plane in a uniaxial magnet

A uniaxial crystal is uniformly magnetized, with fixed magnitude, at an angle θ to its axis. There is no applied field, and magnetostatic energy is left out. The anisotropy energy per volume is taken as E = K₁ sin²θ + K₂ sin⁴θ, so E is zero on the axis (θ = 0) and K₁ + K₂ in the basal plane (θ = 90°).

For positive K₂, a is K₁ and b is K₂. The in-between state of lowest energy, the easy cone, has sin²θ = −K₁/(2K₂). The variable s is sin²θ in energy_complete_square and cos²θ in energy_in_powers_of_cos_sq.

For positive K₁ and negative K₂, p is K₁ and q is −K₂. If p < 2q, the energy has its maximum between axis and plane at sin²θ = p/(2q).
-/

open Real

namespace AxisConeAndPlaneInA

/-- The anisotropy energy is K₂ times the square of the distance of sin²θ from −K₁/(2K₂), minus K₁²/(4K₂). -/
theorem energy_complete_square (a b s : ℝ) (hb : 0 < b) (hs : 0 < s) :
    a * s + b * s ^ 2 = b * (s + a / (2 * b)) ^ 2 - a ^ 2 / (4 * b) := by
  field_simp
  ring

/-- At K₁ = −2K₂, the cone energy −K₁²/(4K₂) equals the plane energy K₁ + K₂. -/
theorem cone_energy_eq_plane_energy_at_border (b : ℝ) (hb : 0 < b) :
    (-((-2) * b) ^ 2) / (4 * b) = (-2) * b + b := by
  field_simp
  ring

/-- Written in powers of cos²θ, the anisotropy energy is the plane energy K₁ + K₂, minus (K₁ + 2K₂) cos²θ, plus K₂ cos⁴θ. -/
theorem energy_in_powers_of_cos_sq (a b s : ℝ) (hb : 0 < b) (hs : 0 < s) :
    a * (1 - s) + b * (1 - s) ^ 2 = a + b - (a + 2 * b) * s + b * s ^ 2 := by
  ring

/-- At sin²θ = p/(2q), the anisotropy energy per volume is p²/(4q). -/
theorem energy_at_stationary_point (p q : ℝ) (hp : 0 < p) (hq : 0 < q) :
    p * (p / (2 * q)) - q * (p / (2 * q)) ^ 2 = p ^ 2 / (4 * q) := by
  field_simp
  ring

/-- The anisotropy energy per volume at sin²θ = p/(2q) minus that of the plane is (p − 2q)²/(4q). -/
theorem stationary_energy_minus_plane_energy (p q : ℝ) (hp : 0 < p) (hq : 0 < q) :
    p * (p / (2 * q)) - q * (p / (2 * q)) ^ 2 - (p - q) = (p - 2 * q) ^ 2 / (4 * q) := by
  field_simp
  ring

end AxisConeAndPlaneInA
